import Mathlib

/-!
# Bandwidth of a germanium p-i-n waveguide photodiode versus intrinsic thickness

A germanium p-i-n photodiode has junction area A, permittivity ε, total resistance R and a fully depleted intrinsic layer of thickness d1, with parallel-plate capacitance C = εA/d1. Light creates electron-hole pairs uniformly across the layer, and both carriers drift at speed v. Bandwidths are half-power frequencies.

The transit bandwidth is κv/d1, with κ a numerical constant. With a1 = 1/(κv) and b1 = 2πRεA, the inverse transit bandwidth is a1·d1 and the inverse circuit bandwidth is b1/d1. The quadrature rule takes the sum of their squares as 1/f², where f is the total bandwidth.

The full response instead multiplies the transit and circuit responses. At angular frequency ω, x = ω·d1/v is the transit phase and Tx is the transit power response. The half-power condition reads (ωRC)² = 2Tx − 1, so Gx = x²(2Tx − 1) is then proportional to the fourth power of the bandwidth.
-/

open Real

namespace BandwidthOfAGermaniumPI

/-- For positive a1, b1 and d1, the sum of the squared inverse transit and circuit bandwidths equals the square of their difference, (a1·d1 − b1/d1)², plus the thickness-independent term 2·a1·b1. -/
theorem quadrature_sum_eq_square_plus_constant (a1 b1 d1 : ℝ) (ha1 : 0 < a1) (hb1 : 0 < b1) (hd1 : 0 < d1) :
    (a1 * d1) ^ 2 + (b1 / d1) ^ 2 = (a1 * d1 - b1 / d1) ^ 2 + 2 * a1 * b1 := by
  field_simp
  ring

/-- For a transit phase x > 0 and the transit power response Tx = 4(x² + 2 − 2 cos x − 2x sin x)/x⁴, the quantity Gx = x²(2Tx − 1) equals 8 + 16(1 − cos x)/x² − 16 sin(x)/x − x². -/
theorem full_response_bandwidth_function_closed_form (x Tx Gx : ℝ) (hx : 0 < x)
    (eTx : Tx = 4 * (x ^ 2 + 2 - 2 * cos x - 2 * x * sin x) / x ^ 4)
    (eGx : Gx = x ^ 2 * (2 * Tx - 1)) :
    Gx = 8 + 16 * (1 - cos x) / x ^ 2 - 16 * sin x / x - x ^ 2 := by
  subst eGx eTx
  field_simp
  ring

end BandwidthOfAGermaniumPI
